import Mathlib

/-!
# Mixing angle and winding weight in the magnetoelectric angle θ of a four-band insulator

A four-band insulator has the Hamiltonian H = (M + Wx²)τx + W(𝐱·σ)τy − mτz, with Pauli matrices σ and τ, dimensionless momentum 𝐱 of length x, and m representing magnetic order. Its energies are ±E, with E² = ρ² + m² and ρ² = (M + Wx²)² + W²x². The lower pair of bands is filled. The lower off-diagonal block of H, divided by ρ, is the unitary matrix q = cos β + i sin β (𝐱·σ)/x. For M, W > 0, β = arctan(Wx/(M + Wx²)).

The Berry connection is s·q†dq, with s = (1 − m/E)/2. The Chern–Simons magnetoelectric angle θ is 2π times the integral of the winding density of q, weighted by 3s² − 2s³.

In the theorems, Mq is M, Wq is W, x is the momentum length, rho2 is ρ², and v is the ratio m/E.
-/

open Real

namespace MixingAngleAndWindingWeightIn

/-- For positive M, W and x, the derivative of the angle β = arctan(Wx/(M + Wx²)) with respect to the momentum length x is W(M − Wx²)/ρ². -/
theorem mixing_angle_derivative_in_momentum (x Mq Wq rho2 : ℝ) (hx : 0 < x) (hMq : 0 < Mq) (hWq : 0 < Wq)
    (erho2 : rho2 = (Mq + Wq * x ^ 2) ^ 2 + Wq ^ 2 * x ^ 2) :
    deriv (fun x ↦ arctan (Wq * x / (Mq + Wq * x ^ 2))) x = Wq * (Mq - Wq * x ^ 2) / rho2 := by
  subst erho2
  have hder : HasDerivAt (fun x ↦ arctan (Wq * x / (Mq + Wq * x ^ 2))) _ x :=
    (((hasDerivAt_id' _).const_mul Wq).fun_div ((((hasDerivAt_id' _).fun_pow 2).const_mul Wq).const_add Mq) (by positivity)).arctan
  rw [hder.deriv]
  field_simp
  ring

/-- For positive v = m/E and s = (1 − v)/2, the weight 3s² − 2s³ of the winding density equals 1/2 − (3v − v³)/4. -/
theorem winding_weight_in_terms_of_mass_energy_ratio (v : ℝ) (hv : 0 < v) :
    3 * ((1 - v) / 2) ^ 2 - 2 * ((1 - v) / 2) ^ 3 = 1 / 2 - (3 * v - v ^ 3) / 4 := by
  ring

end MixingAngleAndWindingWeightIn
